import Mathlib

/-!
# Porosity of a clamped film after porogen burnout with thickness shrinkage

A film on a rigid substrate consists of skeleton and porogen without voids, and the porogen occupies the volume fraction f. Burnout removes all the porogen. The substrate keeps the lateral area fixed, while the thickness shrinks from t₀ to t₁ by the fraction s = (t₀ − t₁)/t₀. The porosity φ is the void volume divided by the total film volume after burnout. The volume of the skeleton material is taken to be conserved, so (1 − φ)(1 − s) = 1 − f, which gives φ = 1 − (1 − f)/(1 − s). The theorems take this expression as their starting point. In them, f and s are positive real numbers with s ≠ 1.
-/

open Real

namespace PorosityOfAClampedFilmAfter

/-- The porosity 1 − (1 − f)/(1 − s) equals (f − s)/(1 − s). -/
theorem porosity_as_single_fraction (f s : ℝ) (hf : 0 < f) (hs : 0 < s) (hne : 1 - s ≠ 0) :
    1 - (1 - f) / (1 - s) = (f - s) / (1 - s) := by
  field_simp
  ring

/-- At fixed porogen fraction f, the derivative of the porosity (f − s)/(1 − s) with respect to the shrinkage s is −(1 − f)/(1 − s)². -/
theorem porosity_derivative_with_respect_to_shrinkage (f s : ℝ) (hf : 0 < f) (hs : 0 < s) (hne : 1 - s ≠ 0) (hne1 : (1 - s) ^ 2 ≠ 0) :
    deriv (fun s ↦ (f - s) / (1 - s)) s = (-(1 - f)) / (1 - s) ^ 2 := by
  have hder : HasDerivAt (fun s ↦ (f - s) / (1 - s)) _ s :=
    ((hasDerivAt_id' _).const_sub f).fun_div ((hasDerivAt_id' _).const_sub 1) hne
  rw [hder.deriv]
  ring

end PorosityOfAClampedFilmAfter
